import Mathlib

/-!
# Fluctuations and trial free energy of a chiral magnet

A classical, isotropic chiral magnet has the energy density r₀M²/2 + J(∂ᵢMⱼ)²/2 − D M·(∇×M) + u(M²)²/4, with M dimensionless. Its free energy is estimated variationally, with Gaussian fluctuations around a helix of squared amplitude A2. The fluctuations are softest where the wave number q equals Q = D/J, in a shell of width kap, also written kk. Their mean square is GG = c0/kk + Gr, with c0 = k_BTQ²/(2πJ) and Gr a constant for kk ≪ Q. The trial free energy density is ff, up to a constant, and tau0 = r₀/J − Q². The scale kg = (5u·c0/(3J))^(1/3) gives x = kk/kg, s = u·A2/(J·kg²) and t = (tau0 + 5u·Gr/(3J))/kg². phi is the scaled free energy; phid and phio are its values in the disordered and the helical stationary state.
-/

open Real

namespace FluctuationsAndTrialFreeEnergyOf

/-- The derivative with respect to q of the stated logarithm and arctangent expression is q²/((q − Q)² + kap²), the integrand of the soft-branch fluctuation sum. -/
theorem deriv_soft_mode_primitive (q Q kap : ℝ) (hq : 0 < q) (hQ : 0 < Q) (hkap : 0 < kap)
    (hne : (q - Q) ^ 2 + kap ^ 2 ≠ 0) :
    deriv (fun q ↦ q + Q * log ((q - Q) ^ 2 + kap ^ 2) + (Q ^ 2 - kap ^ 2) / kap * arctan ((q - Q) / kap)) q = q ^ 2 / ((q - Q) ^ 2 + kap ^ 2) := by
  have hder : HasDerivAt (fun q ↦ q + Q * log ((q - Q) ^ 2 + kap ^ 2) + (Q ^ 2 - kap ^ 2) / kap * arctan ((q - Q) / kap)) _ q :=
    ((hasDerivAt_id' _).fun_add ((((((hasDerivAt_id' _).sub_const Q).fun_pow 2).add_const (kap ^ 2)).log hne).const_mul Q)).fun_add ((((hasDerivAt_id' _).sub_const Q).div_const kap).arctan.const_mul ((Q ^ 2 - kap ^ 2) / kap))
  rw [hder.deriv]
  field_simp
  ring

/-- For positive t and s, the trial free energy density ff, less two terms that depend on neither the shell width nor the helix amplitude, equals J²kg⁴/u times the scaled free energy phi. -/
theorem trial_free_energy_eq_scaled_form (J u kg Gr x t s A2 c0 kk GG tau0 ff phi : ℝ) (hJ : 0 < J) (hu : 0 < u) (hkg : 0 < kg)
    (hGr : 0 < Gr) (hx : 0 < x) (ht : 0 < t) (hs : 0 < s) (eA2 : A2 = J * kg ^ 2 * s / u)
    (ec0 : c0 = 3 * J * kg ^ 3 / (5 * u)) (ekk : kk = kg * x) (eGG : GG = c0 / kk + Gr)
    (etau0 : tau0 = kg ^ 2 * t - 5 * u * Gr / (3 * J))
    (eff : ff = J * c0 * kk + J * Gr * kk ^ 2 / 2 + J * (tau0 - kk ^ 2) * GG / 2 + J * tau0 * A2 / 2 + u / 4 * (A2 ^ 2 + 10 * A2 * GG / 3 + 5 * GG ^ 2 / 3))
    (ephi : phi = 3 * (x + t / x) / 10 + 3 / (20 * x ^ 2) + t * s / 2 + s ^ 2 / 4 + s / (2 * x)) :
    ff - J * tau0 * Gr / 2 - 5 * u * Gr ^ 2 / 12 = J ^ 2 * kg ^ 4 / u * phi := by
  subst ephi eff etau0 eGG ekk ec0 eA2
  field_simp
  ring

/-- For positive t and s, the derivative of the scaled free energy with respect to the scaled shell width x is 3/(10x²) times (x² − t − 1/x − 5s/3). -/
theorem deriv_scaled_free_energy_wrt_width (x t s : ℝ) (hx : 0 < x) (ht : 0 < t) (hs : 0 < s) :
    deriv (fun x ↦ 3 * (x + t / x) / 10 + 3 / (20 * x ^ 2) + t * s / 2 + s ^ 2 / 4 + s / (2 * x)) x = 3 / (10 * x ^ 2) * (x ^ 2 - t - 1 / x - 5 * s / 3) := by
  have hder : HasDerivAt (fun x ↦ 3 * (x + t / x) / 10 + 3 / (20 * x ^ 2) + t * s / 2 + s ^ 2 / 4 + s / (2 * x)) _ x :=
    (((((((hasDerivAt_id' _).fun_add ((hasDerivAt_const _ t).fun_div (hasDerivAt_id' _) (by positivity))).const_mul 3).div_const 10).fun_add ((hasDerivAt_const _ 3).fun_div (((hasDerivAt_id' _).fun_pow 2).const_mul 20) (by positivity))).add_const (t * s / 2)).add_const (s ^ 2 / 4)).fun_add ((hasDerivAt_const _ s).fun_div ((hasDerivAt_id' _).const_mul 2) (by positivity))
  rw [hder.deriv]
  field_simp
  ring

/-- With no helix (s = 0) and t = x² − 1/x, the scaled free energy equals 3x/5 − 3/(20x²). -/
theorem scaled_free_energy_disordered (x phid : ℝ) (hx : 0 < x) (ephid : phid = 3 * x / 5 - 3 / (20 * x ^ 2)) :
    3 * (x + (x ^ 2 - 1 / x) / x) / 10 + 3 / (20 * x ^ 2) + (x ^ 2 - 1 / x) * 0 / 2 + 0 ^ 2 / 4 + 0 / (2 * x) = phid := by
  subst ephid
  field_simp
  ring

/-- With s = 3x²/2 and t = −1/x − 3x²/2, the values at a helical stationary point, the scaled free energy equals −3x/20 − 3/(20x²) − 9x⁴/16. -/
theorem scaled_free_energy_helical (x phio : ℝ) (hx : 0 < x)
    (ephio : phio = (-3) * x / 20 - 3 / (20 * x ^ 2) - 9 * x ^ 4 / 16) :
    3 * (x + ((-1) / x - 3 * x ^ 2 / 2) / x) / 10 + 3 / (20 * x ^ 2) + ((-1) / x - 3 * x ^ 2 / 2) * (3 * x ^ 2 / 2) / 2 + (3 * x ^ 2 / 2) ^ 2 / 4 + 3 * x ^ 2 / 2 / (2 * x) = phio := by
  subst ephio
  field_simp
  ring

end FluctuationsAndTrialFreeEnergyOf
